import Mathlib

/-!
# Leftover nickel and silicon after forming a silicide

A thin reacting zone between a nickel film and silicon contains only Ni and Si atoms. It forms a single stoichiometric compound Ni₁₋ᵧSiᵧ, and the reaction runs until one element is used up. What remains is the other element in pure form. Here x is the atom fraction of Si in the reacting zone before the reaction, and y is the atom fraction of Si in the compound. Silicon is used up first for x < y, nickel for x > y. The compound then holds a fraction x/y of all atoms of the zone in the first case, and (1 − x)/(1 − y) in the second. Leftover amounts are also given as fractions of all atoms of the zone.
-/

open Real

namespace LeftoverNickelAndSiliconAfterForming

/-- When all the silicon is in the compound, the nickel supply minus the nickel in the compound is a fraction 1 − x/y of the zone's atoms. -/
theorem leftover_nickel_fraction_when_silicon_used_up (x y : ℝ) (hx : 0 < x) (hy : 0 < y) :
    1 - x - (1 - y) * x / y = 1 - x / y := by
  field_simp
  ring

/-- When all the nickel is in the compound, the silicon supply minus the silicon in the compound is a fraction (x − y)/(1 − y) of the zone's atoms. -/
theorem leftover_silicon_fraction_when_nickel_used_up (x y : ℝ) (hx : 0 < x) (hy : 0 < y) (hne : 1 - y ≠ 0) :
    x - y * (1 - x) / (1 - y) = (x - y) / (1 - y) := by
  field_simp
  ring

end LeftoverNickelAndSiliconAfterForming
